import Mathlib

/-!
# Onsager hard rods: Frank constant prefactor, chemical potential and pressure

Hard rods of length Lr and diameter Dr at temperature T are treated in Onsager's second-virial model, at leading order in Dr/Lr; k is Boltzmann's constant. Both Gs and y denote the reduced concentration πLr²Drν/4, where ν is the number density. In the nematic, the Poniewierski–Stecki formula gives each reduced Frank constant K·Dr/kT as minus a prefactor times an orientational integral.

For the orientational distribution f, sg = ⟨ln 4πf⟩ is the loss of orientational entropy per rod in units of k, and et is the mean excluded volume divided by its isotropic value. The free energy per volume, in units of kT/(πLr²Dr/4) and up to a constant multiple of y, is taken to be fv = y(ln y − 1 + sg + y·et). Derivatives with respect to y hold sg and et fixed, since the free energy is stationary in f.
-/

open Real

namespace OnsagerHardRodsFrankConstantPrefactor

/-- The prefactor of the reduced Frank constants is the product of 2 (exchange of the two rods), 1/2 (Poniewierski–Stecki formula), ν² with ν = 4Gs/(πLr²Dr), Lr⁴Dr/6 (second moment of the overlap region), π/4 (normalisation of the excluded-volume kernel) and Dr. For positive Lr, Dr and Gs, this product equals 2Gs²/(3π). -/
theorem frank_constant_prefactor_eq (Lr Dr Gs : ℝ) (hLr : 0 < Lr) (hDr : 0 < Dr) (hGs : 0 < Gs) :
    2 * (1 / 2) * (4 * Gs / (π * Lr ^ 2 * Dr)) ^ 2 * (Lr ^ 4 * Dr / 6) * (π / 4) * Dr = 2 * Gs ^ 2 / (3 * π) := by
  field_simp
  ring

/-- For y > 0 and fixed sg and et, the derivative of the reduced free energy density with respect to y is ln y + sg + 2y·et. This is the chemical potential in units of kT, up to an additive constant. -/
theorem reduced_chemical_potential_eq (sg et y : ℝ) (hy : 0 < y) :
    deriv (fun y ↦ y * (log y - 1 + sg + y * et)) y = log y + sg + 2 * y * et := by
  have hder : HasDerivAt (fun y ↦ y * (log y - 1 + sg + y * et)) _ y :=
    (hasDerivAt_id' _).fun_mul (((((hasDerivAt_id' _).log (by positivity)).sub_const 1).add_const sg).fun_add ((hasDerivAt_id' _).mul_const et))
  rw [hder.deriv]
  field_simp
  ring

/-- For y > 0 and fixed sg and et, the reduced pressure y·dfv/dy − fv equals y(1 + y·et). -/
theorem reduced_pressure_eq (sg et y fv : ℝ) (hy : 0 < y) (efv : fv = y * (log y - 1 + sg + y * et)) :
    y * deriv (fun y ↦ y * (log y - 1 + sg + y * et)) y - fv = y * (1 + y * et) := by
  subst efv
  have hder : HasDerivAt (fun y ↦ y * (log y - 1 + sg + y * et)) _ y :=
    (hasDerivAt_id' _).fun_mul (((((hasDerivAt_id' _).log (by positivity)).sub_const 1).add_const sg).fun_add ((hasDerivAt_id' _).mul_const et))
  rw [hder.deriv]
  field_simp
  ring

end OnsagerHardRodsFrankConstantPrefactor
